import Mathlib

/-!
# Decay rates of a rinse tank with a dead volume

A flushed volume V1 receives clean water at the volume flow Qf and loses liquid at the same flow. It exchanges liquid with a dead volume V2 at the volume flow qf, the same in both directions. Both volumes are well mixed, and the dissolved contaminant neither reacts nor sticks to or leaves any surface. All flows and volumes are positive and constant.

If both concentrations vary with time t as exp(−s·t), the contaminant balances require s² − Ss·s + Ps = 0. The two roots of this rate polynomial are the decay rates of the tank. Their sum is Ss = (Qf + qf)/V1 + qf/V2, and their product is Ps = Qf·qf/(V1·V2).
-/

open Real

namespace DecayRatesOfARinseTank

/-- The discriminant Ss² − 4·Ps of the rate polynomial equals the square of (Qf + qf)/V1 − qf/V2 plus the term 4·qf²/(V1·V2). -/
theorem rate_discriminant_eq_square_add_exchange_term (Qf qf V1 V2 Ps Ss : ℝ) (hQf : 0 < Qf) (hqf : 0 < qf) (hV1 : 0 < V1) (hV2 : 0 < V2)
    (ePs : Ps = Qf * qf / (V1 * V2)) (eSs : Ss = (Qf + qf) / V1 + qf / V2) :
    Ss ^ 2 - 4 * Ps = ((Qf + qf) / V1 - qf / V2) ^ 2 + 4 * qf ^ 2 / (V1 * V2) := by
  subst eSs ePs
  ring

/-- At s = Qf/V1, the rate at which the flushed volume would clear if it were alone, the rate polynomial has the value −Qf·qf/V1². -/
theorem rate_polynomial_at_flushed_volume_rate (Qf qf V1 V2 Ps Ss : ℝ) (hQf : 0 < Qf) (hqf : 0 < qf) (hV1 : 0 < V1) (hV2 : 0 < V2)
    (ePs : Ps = Qf * qf / (V1 * V2)) (eSs : Ss = (Qf + qf) / V1 + qf / V2) :
    (Qf / V1) ^ 2 - Ss * Qf / V1 + Ps = (-Qf) * qf / V1 ^ 2 := by
  subst eSs ePs
  ring

/-- At s = qf/V2, the rate at which the dead volume would clear into pure water, the rate polynomial has the value −qf²/(V1·V2). -/
theorem rate_polynomial_at_dead_volume_rate (Qf qf V1 V2 Ps Ss : ℝ) (hQf : 0 < Qf) (hqf : 0 < qf) (hV1 : 0 < V1) (hV2 : 0 < V2)
    (ePs : Ps = Qf * qf / (V1 * V2)) (eSs : Ss = (Qf + qf) / V1 + qf / V2) :
    (qf / V2) ^ 2 - Ss * qf / V2 + Ps = (-qf ^ 2) / (V1 * V2) := by
  subst eSs ePs
  ring

/-- The sum of the two decay rates divided by their product equals the total volume over the main flow, (V1 + V2)/Qf, plus the dead volume over the exchange flow, V2/qf. -/
theorem rate_sum_div_rate_product (Qf qf V1 V2 Ps Ss : ℝ) (hQf : 0 < Qf) (hqf : 0 < qf) (hV1 : 0 < V1) (hV2 : 0 < V2)
    (ePs : Ps = Qf * qf / (V1 * V2)) (eSs : Ss = (Qf + qf) / V1 + qf / V2) :
    Ss / Ps = (V1 + V2) / Qf + V2 / qf := by
  subst eSs ePs
  field_simp
  ring

end DecayRatesOfARinseTank
